import Mathlib

/-!
# Directivity of a first-order microphone and the hypercardioid

A first-order microphone has the amplitude pattern D(θ) = b + (1 − b) cos θ, where θ is the angle of incidence from its axis. Its directivity factor Q, the on-axis value of D² divided by its mean over all directions, satisfies 1/Q = b² + (1 − b)²/3. The hypercardioid has b = 1/4. For two identical omnidirectional sensors with sound transit time T between them, delaying the rear signal by τ and subtracting it from the front signal gives this pattern at low frequency, with b = τ/(τ + T). These expressions for 1/Q and b are taken as premises.

In the theorems, bb is the pattern coefficient b, q is the transit time T (sensor spacing divided by sound speed), Dl is the offset Δ = b − 1/4 from the hypercardioid, and z is an error δ in b.
-/

open Real

namespace DirectivityOfAFirstOrderMicrophone

/-- The inverse directivity factor b² + (1 − b)²/3 equals 1/4 + (4/3)(b − 1/4)². -/
theorem inverse_directivity_completed_square (bb : ℝ) :
    bb ^ 2 + (1 - bb) ^ 2 / 3 = 1 / 4 + 4 / 3 * (bb - 1 / 4) ^ 2 := by
  ring

/-- For a positive transit time T, the delay τ = T/3 gives the pattern coefficient τ/(τ + T) = 1/4, the hypercardioid value. -/
theorem delay_of_third_transit_time_gives_hypercardioid (q : ℝ) (hq : 0 < q) :
    q / 3 / (q / 3 + q) = 1 / 4 := by
  field_simp
  ring

/-- Changing the pattern coefficient from b = 1/4 + Δ to 1/4 + Δ + δ changes the inverse directivity factor b² + (1 − b)²/3 by exactly (4/3)(2Δδ + δ²). -/
theorem inverse_directivity_change_from_coefficient_error (z Dl : ℝ) :
    (1 / 4 + Dl + z) ^ 2 + (3 / 4 - Dl - z) ^ 2 / 3 - (1 / 4 + Dl) ^ 2 - (3 / 4 - Dl) ^ 2 / 3 = 4 / 3 * (2 * Dl * z + z ^ 2) := by
  ring

end DirectivityOfAFirstOrderMicrophone
